import Mathlib

/-!
# Electron drift oscillation and breakdown pressures in a radio-frequency gap

Electrons in a gas between two absorbing plates drift in a uniform field E₀·cos(w·t), with t the time and w the angular frequency. Their mean velocity vv obeys a momentum balance with constant collision frequency nu. The symbol q = e·E₀/m is the elementary charge times the field amplitude over the electron mass.

The last theorem compares two gaps of widths L and L2 with the same gas, temperature, frequency and ratio of field amplitude to pressure. Collisions are taken to be so frequent (nu ≫ w) that the peak-to-peak drift displacement a is the same in both. Electrons count as lost once they diffuse out of the slab of width L − a or L2 − a that the oscillation keeps clear of the plates. The threshold pressures are then C/(L − a) and C/(L2 − a), with a common constant C.
-/

open Real

namespace ElectronDriftOscillationAndBreakdownPressures

/-- The oscillating drift velocity vv satisfies the momentum balance: its time derivative plus nu·vv equals −q·cos(w·t). -/
theorem drift_velocity_satisfies_momentum_balance (t w nu q vv : ℝ) (ht : 0 < t) (hw : 0 < w) (hnu : 0 < nu) (hq : 0 < q)
    (evv : vv = (-q) * (nu * cos (w * t) + w * sin (w * t)) / (nu ^ 2 + w ^ 2)) :
    deriv (fun t ↦ (-q) * (nu * cos (w * t) + w * sin (w * t)) / (nu ^ 2 + w ^ 2)) t + nu * vv = (-q) * cos (w * t) := by
  subst evv
  have hder : HasDerivAt (fun t ↦ (-q) * (nu * cos (w * t) + w * sin (w * t)) / (nu ^ 2 + w ^ 2)) _ t :=
    (((((hasDerivAt_id' _).const_mul w).cos.const_mul nu).fun_add (((hasDerivAt_id' _).const_mul w).sin.const_mul w)).const_mul (-q)).div_const (nu ^ 2 + w ^ 2)
  rw [hder.deriv]
  field_simp
  ring

/-- The time derivative of the displacement −q·(nu·sin(w·t) − w·cos(w·t))/(w·(nu² + w²)) is the drift velocity vv. -/
theorem deriv_drift_displacement_eq_velocity (t w nu q vv : ℝ) (ht : 0 < t) (hw : 0 < w) (hnu : 0 < nu) (hq : 0 < q)
    (evv : vv = (-q) * (nu * cos (w * t) + w * sin (w * t)) / (nu ^ 2 + w ^ 2)) :
    deriv (fun t ↦ (-q) * (nu * sin (w * t) - w * cos (w * t)) / (w * (nu ^ 2 + w ^ 2))) t = vv := by
  subst evv
  have hder : HasDerivAt (fun t ↦ (-q) * (nu * sin (w * t) - w * cos (w * t)) / (w * (nu ^ 2 + w ^ 2))) _ t :=
    (((((hasDerivAt_id' _).const_mul w).sin.const_mul nu).fun_sub (((hasDerivAt_id' _).const_mul w).cos.const_mul w)).const_mul (-q)).div_const (w * (nu ^ 2 + w ^ 2))
  rw [hder.deriv]
  field_simp
  ring

/-- For two gaps with different threshold pressures, take the product of threshold pressure and gap width for each. The difference of these products, divided by the difference of the pressures, equals the peak-to-peak drift displacement a. -/
theorem peak_to_peak_displacement_from_two_gaps (a L C L2 : ℝ) (ha : 0 < a) (hL : 0 < L) (hC : 0 < C) (hL2 : 0 < L2)
    (hne : C / (L - a) - C / (L2 - a) ≠ 0) (hne1 : L - a ≠ 0) (hne2 : L2 - a ≠ 0) :
    (C / (L - a) * L - C / (L2 - a) * L2) / (C / (L - a) - C / (L2 - a)) = a := by
  grind

end ElectronDriftOscillationAndBreakdownPressures
